import Mathlib

/-!
# Permittivity difference of a deep-subwavelength line grating

A grating of parallel lines, with a second medium filling the gaps, is lit at normal incidence. Both media are isotropic, non-magnetic and lossless, and the pitch is vanishingly small against the wavelength. The fill factor f is the line width divided by the pitch; e1 is the relative permittivity of the lines and e2 that of the fill. The refractive indices of the two media are √e1 and √e2.

Two effective relative permittivities are taken as premises. For the electric field along the lines it is f·e1 + (1 − f)·e2, and for the electric field across the lines it is 1/(f/e1 + (1 − f)/e2).
-/

open Real

namespace PermittivityDifferenceOfADeepSubwavelength

/-- The effective permittivity for the field along the lines minus that for the field across them equals f(1 − f)(e1 − e2)² / (f·e2 + (1 − f)·e1). -/
theorem effective_permittivity_difference (f e1 e2 : ℝ) (hf : 0 < f) (he1 : 0 < e1) (he2 : 0 < e2)
    (hne : f / e1 + (1 - f) / e2 ≠ 0) (hne1 : f * e2 + (1 - f) * e1 ≠ 0) :
    f * e1 + (1 - f) * e2 - 1 / (f / e1 + (1 - f) / e2) = f * (1 - f) * (e1 - e2) ^ 2 / (f * e2 + (1 - f) * e1) := by
  grind

/-- At the fill factor √e1/(√e1 + √e2), the difference of the two effective permittivities, in its closed form, equals the square of the difference between the refractive indices of the two media. -/
theorem permittivity_difference_eq_sq_index_difference (e1 e2 : ℝ) (he1 : 0 < e1) (he2 : 0 < e2)
    (hne : √e1 / (√e1 + √e2) * e2 + (1 - √e1 / (√e1 + √e2)) * e1 ≠ 0) :
    √e1 / (√e1 + √e2) * (1 - √e1 / (√e1 + √e2)) * (e1 - e2) ^ 2 / (√e1 / (√e1 + √e2) * e2 + (1 - √e1 / (√e1 + √e2)) * e1) = (√e1 - √e2) ^ 2 := by
  grind

end PermittivityDifferenceOfADeepSubwavelength
